import Mathlib

/-!
# Kraitchman's equations for an atom in a principal plane

One atom of a rigid planar molecule of mass M is replaced by an isotope heavier by Δm, with the geometry unchanged, as in H₂O → HDO. The atom lies at (x, y) in the parent's centre-of-mass principal axes, and μ = MΔm/(M + Δm).

In the theorems, p = I_x and q = I_y are the parent's in-plane principal moments of inertia, and a = ΔI_x and b = ΔI_y are their changes on substitution. The new principal moments are thus p + a and q + b. All four numbers are taken as positive, with p ≠ q.

The trace and determinant of the new in-plane inertia matrix give μ(x² + y²) = a + b and μ(px² + qy²) = pb + qa + ab. Kraitchman's expressions are μx² = b(1 + a/(p − q)) and μy² = a(1 + b/(q − p)). The theorems are algebraic identities for these expressions.
-/

open Real

namespace KraitchmanSEquationsForAnAtom

/-- Kraitchman's expressions for μx² and μy² add up to ΔI_x + ΔI_y, the sum of the changes in the two in-plane principal moments. -/
theorem kraitchman_expressions_satisfy_trace_relation (p q a b : ℝ) (hp : 0 < p) (hq : 0 < q) (ha : 0 < a) (hb : 0 < b) (hne : p - q ≠ 0)
    (hne1 : q - p ≠ 0) :
    b * (1 + a / (p - q)) + a * (1 + b / (q - p)) = a + b := by
  field_simp
  ring

/-- I_x times Kraitchman's expression for μx², plus I_y times that for μy², equals I_x ΔI_y + I_y ΔI_x + ΔI_x ΔI_y. -/
theorem kraitchman_expressions_satisfy_determinant_relation (p q a b : ℝ) (hp : 0 < p) (hq : 0 < q) (ha : 0 < a) (hb : 0 < b) (hne : p - q ≠ 0)
    (hne1 : q - p ≠ 0) :
    p * b * (1 + a / (p - q)) + q * a * (1 + b / (q - p)) = p * b + q * a + a * b := by
  field_simp
  ring

/-- Kraitchman's expression for μx² equals (I_x′ − I_y)(I_y′ − I_y)/(I_x − I_y), where I_x′ = p + a and I_y′ = q + b are the in-plane principal moments of the substituted molecule. -/
theorem kraitchman_x_expression_in_substituted_moments (p q a b : ℝ) (hp : 0 < p) (hq : 0 < q) (ha : 0 < a) (hb : 0 < b) (hne : p - q ≠ 0) :
    b * (1 + a / (p - q)) = (p + a - q) * (q + b - q) / (p - q) := by
  field_simp
  ring

end KraitchmanSEquationsForAnAtom
